import Mathlib

/-!
# Temperature and resistivity in a Joule-heated solder joint

A solder joint occupies 0 < x < L and carries a uniform, steady current density along x. Its side walls are insulated, its end temperatures are held, its thermal conductivity K is constant, and Joule heat is the sole source. D > 0 is the temperature at x = L minus that at x = 0.

The heating per volume q is first taken as uniform. Then the resistivity rises linearly with temperature, and q is the heating at the mean of the two end temperatures. With α the relative temperature coefficient of resistivity at that mean, b = αD and p = (L/2)√(αq/K). With Θ = qL²/(2K), r = D/Θ. The temperature correction of first order in α, divided by αΘ², is (5 − 6y² + y⁴)/96 + r(y − y³)/24, where y = (2x − L)/L.
-/

open Real

namespace TemperatureAndResistivityInAJoule

/-- The expression for the temperature rise above the end x = 0 under uniform heating, Dx/L + qx(L − x)/(2K), has zero derivative with respect to x at x = L/2 + KD/(qL). -/
theorem deriv_uniform_heating_temperature_expression_eq_zero (L K q D : ℝ) (hL : 0 < L) (hK : 0 < K) (hq : 0 < q) (hD : 0 < D) :
    deriv (fun x ↦ D * x / L + q * x * (L - x) / (2 * K)) (L / 2 + K * D / (q * L)) = 0 := by
  have hder : HasDerivAt (fun x ↦ D * x / L + q * x * (L - x) / (2 * K)) _ (L / 2 + K * D / (q * L)) :=
    (((hasDerivAt_id' _).const_mul D).div_const L).fun_add ((((hasDerivAt_id' _).const_mul q).fun_mul ((hasDerivAt_id' _).const_sub L)).div_const (2 * K))
  rw [hder.deriv]
  field_simp
  ring

/-- At the hotter end x = L, the expression for the resistivity divided by its value at the mean end temperature equals 1 + b/2, provided cos p and sin p are nonzero. -/
theorem relative_resistivity_at_hotter_end (L b p : ℝ) (hL : 0 < L) (hb : 0 < b) (hp : 0 < p) (hne : cos p ≠ 0) (hne1 : sin p ≠ 0) :
    cos (2 * p * (L / 2) / L) / cos p + b / 2 * sin (2 * p * (L / 2) / L) / sin p = 1 + b / 2 := by
  field_simp

/-- The first-order temperature correction, divided by αΘ², is zero at the hotter end, y = 1. -/
theorem first_order_temperature_correction_zero_at_hotter_end (r : ℝ) (hr : 0 < r) :
    (5 - 6 * 1 ^ 2 + 1 ^ 4) / 96 + r * (1 - 1 ^ 3) / 24 = 0 := by
  ring

/-- The first-order temperature correction, divided by αΘ², is zero at the colder end, y = −1. -/
theorem first_order_temperature_correction_zero_at_colder_end (r : ℝ) (hr : 0 < r) :
    (5 - 6 * (-1) ^ 2 + (-1) ^ 4) / 96 + r * ((-1) - (-1) ^ 3) / 24 = 0 := by
  ring

end TemperatureAndResistivityInAJoule
